# The Bogoliubov inequality in finite dimension: F ≤ F0 + ⟨V⟩0, with equality only for a constant shift

## An estimate whose error could have either sign

Suppose a Hamiltonian H is too hard to diagonalise, so we split it as H0 + V with H0 solvable and estimate its free energy to first order in V. If the error could have either sign, adjusting H0 to lower the estimate would be no guide: the estimate might pass below the true free energy and move away from it. The Bogoliubov inequality excludes this, because the first-order estimate is never too low. Variational mean-field calculations at finite temperature choose the parameters of H0 to minimise the estimate. For Hamiltonians on a finite-dimensional state space, the inequality shows that the lowest estimate found is also the closest to the true free energy.

## Levels, weights and the bound

Work in the eigenbasis of H0, so that H0 = diag(a) with real levels a_i. Let V be Hermitian; it need not commute with H0. Let β > 0 be the inverse temperature, 1/(k_B T). Write E_k for the eigenvalues of H = H0 + V, and U for a unitary matrix whose column k is an eigenvector belonging to E_k. The free energies and Gibbs weights are

F0 = −(1/β) log Σ_j exp(−β a_j),  p_i = exp(−β a_i) / Σ_j exp(−β a_j)

F = −(1/β) log Σ_j exp(−β E_j),  q_k = exp(−β E_k) / Σ_j exp(−β E_j).

The inequality is

F ≤ F0 + Σ_i p_i V_ii.

Equality holds exactly when V = c·1 for a real number c. In dimension one that is always the case.

## The gap as a sum of nonnegative terms

From the definitions, p_i = exp(β(F0 − a_i)) and q_k = exp(β(F − E_k)), and both sets of weights sum to one. Let w_ik = |U_ik|². Since U is unitary, w has unit row sums and unit column sums. Define

x_ik = β(a_i − E_k + F − F0).

Then p_i exp(x_ik) = q_k. Therefore

Σ_ik p_i w_ik (exp x_ik − 1 − x_ik)
= Σ_ik w_ik q_k − Σ_ik p_i w_ik − Σ_ik p_i w_ik x_ik
= 1 − 1 − β Σ_i p_i (a_i − Σ_k w_ik E_k) − β(F − F0)
= β [F0 + Σ_i p_i (Σ_k w_ik E_k − a_i) − F].

The eigenvalue equation gives H = U diag(E) U†, whose diagonal entries are

Σ_k w_ik E_k = H_ii = a_i + V_ii.

The bracket is thus F0 + Σ_i p_i V_ii − F. Since exp x ≥ 1 + x for real x, every term of the sum is nonnegative, and the inequality follows.

## The lower bound and the case of equality

Exchange the roles of H0 and H, using U† in place of U. The averaged levels are now

Σ_i w_ik a_i = (U†H0U)_kk = E_k − (U†VU)_kk,

and the same identity gives

F0 + Σ_k q_k (U†VU)_kk ≤ F.

The mean of V in the perturbed Gibbs state therefore bounds the shift F − F0 from below.

If the upper bound is an equality, every term of the gap vanishes. Since p_i > 0, and exp x = 1 + x only at x = 0, we get E_k = a_i + δ wherever U_ik ≠ 0, with δ = F − F0. The eigenvalue equation then reads

(VU)_ik = (E_k − a_i) U_ik = δ U_ik,

which also holds where U_ik = 0. Hence VU = δU, and V = δ·1. Conversely, if V = c·1, both bounds equal F0 + c, so F = F0 + c.

If V is nonzero with zero diagonal, the upper bound is F0, and equality would force V = c·1 with c = 0. Hence F < F0: purely off-diagonal coupling strictly lowers the free energy.

The same argument gives Peierls' inequality. Take a_i = H_ii and let V be the off-diagonal part of H; then F ≤ F0 reads

Σ_i exp(−β H_ii) ≤ Σ_k exp(−β E_k).

## How the Lean statement encodes the physics

The finite type `n` labels the basis states, and `Nonempty n` ensures that there is at least one. The function `a : n → ℝ` holds the levels of H0, and `hV : V.IsHermitian` is the assumption on the complex matrix `V`. The exact levels E_k are `levels a hV k`, and U_ik is `modes a hV i k`. The eigenvalues carry labels from the same type `n`, but no correspondence between a_i and E_i is implied.

`freeEnergy` and `gibbs` act on lists of levels, with degenerate levels counted once per state. The theorem `bogoliubov` contains `(V i i).re` because matrix entries have complex type; for Hermitian V the imaginary part is zero.

The statement does not cover infinite-dimensional spaces, unbounded operators or the thermodynamic limit. Another model would allow any Hermitian H0, define F through Tr exp(−βH), and write the mean as Tr(ρ0 V), with ρ0 the Gibbs density matrix of H0. That version would be independent of basis; it follows from the theorem here after a rotation to an eigenbasis of H0, where Tr exp(−βH) = Σ_k exp(−β E_k) and Tr(ρ0 V) = Σ_i p_i V_ii. These steps are not part of the Lean file.

## The complete file

```lean
import Mathlib

open Matrix

namespace QuantumBogoliubov

noncomputable section

variable {n : Type*} [Fintype n]

/-- Free energy `-(1/β) log ∑ exp (-β E)` of a list of levels. -/
def freeEnergy (β : ℝ) (E : n → ℝ) : ℝ :=
  -(1 / β) * Real.log (∑ j, Real.exp (-β * E j))

/-- Gibbs weight of the level `i`. -/
def gibbs (β : ℝ) (E : n → ℝ) (i : n) : ℝ :=
  Real.exp (-β * E i) / ∑ j, Real.exp (-β * E j)

/-- The Gibbs weight of a level is `exp (β (F - E i))`, with `F` the free energy. -/
theorem gibbs_eq [Nonempty n] {β : ℝ} (hβ : 0 < β) (E : n → ℝ) (i : n) :
    gibbs β E i = Real.exp (β * (freeEnergy β E - E i)) := by
  have hZ : 0 < ∑ j, Real.exp (-β * E j) :=
    Finset.sum_pos (fun _ _ => Real.exp_pos _) Finset.univ_nonempty
  have h1 : β * (1 / β) = 1 := mul_one_div_cancel hβ.ne'
  have h : β * (freeEnergy β E - E i)
      = -β * E i - Real.log (∑ j, Real.exp (-β * E j)) := by
    unfold freeEnergy
    linear_combination (-(Real.log (∑ j, Real.exp (-β * E j)))) * h1
  rw [h, Real.exp_sub, Real.exp_log hZ]
  rfl

/-- The Gibbs weights sum to one. -/
theorem gibbs_sum [Nonempty n] (β : ℝ) (E : n → ℝ) : ∑ i, gibbs β E i = 1 := by
  have hZ : 0 < ∑ j, Real.exp (-β * E j) :=
    Finset.sum_pos (fun _ _ => Real.exp_pos _) Finset.univ_nonempty
  unfold gibbs
  rw [← Finset.sum_div, div_self hZ.ne']

variable [DecidableEq n]

/-- Diagonal entries of `M diag(d) Mᴴ` are sums of `d` with weights `|M i k|²`. -/
theorem conj_diag (M : Matrix n n ℂ) (d : n → ℝ) (i : n) :
    (M * diagonal (fun k => (d k : ℂ)) * Mᴴ) i i
      = ((∑ k, Complex.normSq (M i k) * d k : ℝ) : ℂ) := by
  rw [Matrix.mul_apply, Complex.ofReal_sum]
  refine Finset.sum_congr rfl fun k _ => ?_
  simp only [Matrix.mul_diagonal, Matrix.conjTranspose_apply, Complex.ofReal_mul,
    ← Complex.mul_conj, Complex.star_def]
  ring

/-- Each row of a unitary matrix has total squared modulus one. -/
theorem row_sum {M : Matrix n n ℂ} (hM : M * Mᴴ = 1) (i : n) :
    ∑ k, Complex.normSq (M i k) = 1 := by
  have h := conj_diag M (fun _ => 1) i
  simp only [Complex.ofReal_one, Matrix.diagonal_one, mul_one, hM, Matrix.one_apply_eq] at h
  exact_mod_cast h.symm

/-- `β` times the gap between the two sides of the variational bound, written as a double sum, for
two lists of levels whose states are related by a unitary matrix `M`. -/
theorem gap_identity [Nonempty n] {β : ℝ} (hβ : 0 < β) {M : Matrix n n ℂ}
    (hM : M * Mᴴ = 1) (a E : n → ℝ) :
    β * (freeEnergy β a + ∑ i, gibbs β a i * (∑ k, Complex.normSq (M i k) * E k - a i)
        - freeEnergy β E)
      = ∑ i, ∑ k, gibbs β a i * Complex.normSq (M i k) *
          (Real.exp (β * (a i - E k + (freeEnergy β E - freeEnergy β a))) - 1
            - β * (a i - E k + (freeEnergy β E - freeEnergy β a))) := by
  have hcol : ∀ k, ∑ i, Complex.normSq (M i k) = 1 := by
    intro k
    have h := row_sum (M := Mᴴ)
      (by rw [Matrix.conjTranspose_conjTranspose]; exact mul_eq_one_comm.1 hM) k
    simpa only [Matrix.conjTranspose_apply, Complex.star_def, Complex.normSq_conj] using h
  -- the exponential converts one Gibbs weight into the other
  have key : ∀ i k, gibbs β a i *
      Real.exp (β * (a i - E k + (freeEnergy β E - freeEnergy β a))) = gibbs β E k := by
    intro i k
    rw [gibbs_eq hβ a i, gibbs_eq hβ E k, ← Real.exp_add]
    congr 1
    ring
  have inner : ∀ i, ∑ k, gibbs β a i * Complex.normSq (M i k) *
          (Real.exp (β * (a i - E k + (freeEnergy β E - freeEnergy β a))) - 1
            - β * (a i - E k + (freeEnergy β E - freeEnergy β a)))
      = ∑ k, Complex.normSq (M i k) * gibbs β E k
        + (β * (gibbs β a i * (∑ k, Complex.normSq (M i k) * E k - a i))
          - (1 + β * (freeEnergy β E - freeEnergy β a)) * gibbs β a i) := by
    intro i
    rw [Finset.sum_congr rfl fun k _ => show _ = Complex.normSq (M i k) * gibbs β E k
        + β * gibbs β a i * (Complex.normSq (M i k) * E k)
        - gibbs β a i * (1 + β * (a i + (freeEnergy β E - freeEnergy β a)))
          * Complex.normSq (M i k) by
      linear_combination Complex.normSq (M i k) * key i k]
    rw [Finset.sum_sub_distrib, Finset.sum_add_distrib, ← Finset.mul_sum,
      ← Finset.mul_sum, row_sum hM i]
    ring
  have dbl : ∑ i, ∑ k, Complex.normSq (M i k) * gibbs β E k = 1 := by
    rw [Finset.sum_comm]
    simp only [← Finset.sum_mul, hcol, one_mul]
    exact gibbs_sum β E
  rw [Finset.sum_congr rfl fun i _ => inner i, Finset.sum_add_distrib,
    Finset.sum_sub_distrib, ← Finset.mul_sum, ← Finset.mul_sum, dbl, gibbs_sum]
  ring

omit [DecidableEq n] in
/-- The product of a Gibbs weight, `|z|²` and `exp x - 1 - x` is nonnegative. -/
theorem gap_term_nonneg [Nonempty n] {β : ℝ} (hβ : 0 < β) (a : n → ℝ) (i : n) (z : ℂ)
    (x : ℝ) : 0 ≤ gibbs β a i * Complex.normSq z * (Real.exp x - 1 - x) := by
  have hp : 0 ≤ gibbs β a i := by rw [gibbs_eq hβ]; exact (Real.exp_pos _).le
  have hx := Real.add_one_le_exp x
  exact mul_nonneg (mul_nonneg hp (Complex.normSq_nonneg z)) (by linarith)

/-- The Hamiltonian `H0 + V` with `H0 = diag(a)`. -/
def hamiltonian (a : n → ℝ) (V : Matrix n n ℂ) : Matrix n n ℂ :=
  diagonal (fun i => (a i : ℂ)) + V

omit [Fintype n] in
/-- `H0 + V` is Hermitian when `V` is. -/
theorem hamiltonian_isHermitian (a : n → ℝ) {V : Matrix n n ℂ} (hV : V.IsHermitian) :
    (hamiltonian a V).IsHermitian := by
  have hD : (diagonal (fun i => (a i : ℂ)))ᴴ = diagonal (fun i => (a i : ℂ)) := by
    rw [Matrix.diagonal_conjTranspose]
    congr 1
    funext i
    simp
  unfold hamiltonian Matrix.IsHermitian
  rw [Matrix.conjTranspose_add, hD, hV.eq]

/-- The eigenvalues of `H0 + V`. -/
def levels (a : n → ℝ) {V : Matrix n n ℂ} (hV : V.IsHermitian) : n → ℝ :=
  (hamiltonian_isHermitian a hV).eigenvalues

/-- A unitary matrix whose columns are eigenvectors of `H0 + V`. -/
def modes (a : n → ℝ) {V : Matrix n n ℂ} (hV : V.IsHermitian) : Matrix n n ℂ :=
  (hamiltonian_isHermitian a hV).eigenvectorUnitary

variable (a : n → ℝ) {V : Matrix n n ℂ} (hV : V.IsHermitian)

/-- The matrix of eigenvectors of `H0 + V` times its adjoint is the identity. -/
theorem modes_unitary : modes a hV * (modes a hV)ᴴ = 1 :=
  Matrix.mem_unitaryGroup_iff.1 (hamiltonian_isHermitian a hV).eigenvectorUnitary.2

/-- The eigenvalue equation of `H0 + V`, for all eigenvectors at once. -/
theorem eigen_equation : hamiltonian a V * modes a hV
    = modes a hV * diagonal (fun k => (levels a hV k : ℂ)) := by
  ext i k
  have h := congrFun ((hamiltonian_isHermitian a hV).mulVec_eigenvectorBasis k) i
  rw [Matrix.mul_diagonal, Matrix.mul_apply]
  simpa [modes, levels, Matrix.mulVec, dotProduct, mul_comm,
    Matrix.IsHermitian.eigenvectorUnitary_apply] using h

/-- Averaging the exact levels over an unperturbed state gives `a i + V i i`. -/
theorem mean_level (i : n) :
    ∑ k, Complex.normSq (modes a hV i k) * levels a hV k - a i = (V i i).re := by
  have h := conj_diag (modes a hV) (levels a hV) i
  rw [← eigen_equation, Matrix.mul_assoc, modes_unitary, Matrix.mul_one] at h
  have h' := congrArg Complex.re h
  simp only [hamiltonian, Matrix.add_apply, Matrix.diagonal_apply_eq, Complex.add_re,
    Complex.ofReal_re] at h'
  linarith

/-- **Bogoliubov inequality**: the free energy of `H0 + V` is at most that of `H0` plus
the mean of `V` in the Gibbs state of `H0`. -/
theorem bogoliubov [Nonempty n] {β : ℝ} (hβ : 0 < β) :
    freeEnergy β (levels a hV) ≤ freeEnergy β a + ∑ i, gibbs β a i * (V i i).re := by
  have gap := gap_identity hβ (modes_unitary a hV) a (levels a hV)
  simp only [mean_level] at gap
  have h0 := gap.symm ▸ Finset.sum_nonneg fun i _ => Finset.sum_nonneg fun k _ =>
    gap_term_nonneg hβ a i (modes a hV i k)
      (β * (a i - levels a hV k + (freeEnergy β (levels a hV) - freeEnergy β a)))
  linarith [nonneg_of_mul_nonneg_right h0 hβ]

/-- The free energy of `H0 + V` is at least that of `H0` plus the mean of `V` in the
Gibbs state of `H0 + V`. -/
theorem bogoliubov_lower [Nonempty n] {β : ℝ} (hβ : 0 < β) :
    freeEnergy β a + ∑ k, gibbs β (levels a hV) k *
      (((modes a hV)ᴴ * V * modes a hV) k k).re ≤ freeEnergy β (levels a hV) := by
  have hU : (modes a hV)ᴴ * modes a hV = 1 := mul_eq_one_comm.1 (modes_unitary a hV)
  have e : (modes a hV)ᴴ * diagonal (fun i => (a i : ℂ)) * modes a hV
      = diagonal (fun k => (levels a hV k : ℂ)) - (modes a hV)ᴴ * V * modes a hV := by
    calc _ = (modes a hV)ᴴ * (hamiltonian a V * modes a hV)
          - (modes a hV)ᴴ * V * modes a hV := by rw [hamiltonian]; noncomm_ring
      _ = _ := by rw [eigen_equation, ← Matrix.mul_assoc, hU, Matrix.one_mul]
  have hmean : ∀ k, ∑ i, Complex.normSq ((modes a hV)ᴴ k i) * a i - levels a hV k
      = -(((modes a hV)ᴴ * V * modes a hV) k k).re := by
    intro k
    have h := conj_diag (modes a hV)ᴴ a k
    rw [Matrix.conjTranspose_conjTranspose, e] at h
    have h' := congrArg Complex.re h
    rw [Matrix.sub_apply, Matrix.diagonal_apply_eq, Complex.sub_re, Complex.ofReal_re,
      Complex.ofReal_re] at h'
    linarith
  -- the same gap formula with the two Hamiltonians exchanged
  have gap := gap_identity hβ (M := (modes a hV)ᴴ)
    (by rw [Matrix.conjTranspose_conjTranspose]; exact hU) (levels a hV) a
  have h0 := gap.symm ▸ Finset.sum_nonneg fun k _ => Finset.sum_nonneg fun i _ =>
    gap_term_nonneg hβ (levels a hV) k ((modes a hV)ᴴ k i)
      (β * (levels a hV k - a i + (freeEnergy β a - freeEnergy β (levels a hV))))
  have h1 := nonneg_of_mul_nonneg_right h0 hβ
  simp only [hmean, mul_neg, Finset.sum_neg_distrib] at h1
  linarith

/-- The Bogoliubov inequality is an equality exactly when `V` is a real multiple of the
identity. -/
theorem bogoliubov_eq_iff [Nonempty n] {β : ℝ} (hβ : 0 < β) :
    freeEnergy β (levels a hV) = freeEnergy β a + ∑ i, gibbs β a i * (V i i).re
      ↔ ∃ c : ℝ, V = (c : ℂ) • (1 : Matrix n n ℂ) := by
  constructor
  · intro h
    have gap := gap_identity hβ (modes_unitary a hV) a (levels a hV)
    simp only [mean_level] at gap
    rw [← h, sub_self, mul_zero] at gap
    -- every term of the gap vanishes, so coupled levels differ by a fixed shift
    obtain ⟨δ, hδ⟩ : ∃ δ : ℝ, ∀ i k, modes a hV i k ≠ 0 → levels a hV k = a i + δ := by
      refine ⟨freeEnergy β (levels a hV) - freeEnergy β a, fun i k hz => ?_⟩
      have h1 := (Finset.sum_eq_zero_iff_of_nonneg (fun i _ => Finset.sum_nonneg
        fun k _ => gap_term_nonneg hβ a i _ _)).1 gap.symm i (Finset.mem_univ i)
      have h2 := (Finset.sum_eq_zero_iff_of_nonneg
        (fun k _ => gap_term_nonneg hβ a i _ _)).1 h1 k (Finset.mem_univ k)
      by_contra hne
      have hx : β * (a i - levels a hV k
          + (freeEnergy β (levels a hV) - freeEnergy β a)) ≠ 0 :=
        mul_ne_zero hβ.ne' fun h0 => hne (by linarith)
      have hlt := Real.add_one_lt_exp hx
      have hp : 0 < gibbs β a i := by rw [gibbs_eq hβ]; exact Real.exp_pos _
      exact (mul_pos (mul_pos hp (Complex.normSq_pos.2 hz)) (by linarith)).ne' h2
    have hVU : V * modes a hV = (δ : ℂ) • modes a hV := by
      ext i k
      have hs := congrFun (congrFun (eigen_equation a hV) i) k
      rw [hamiltonian, Matrix.add_mul, Matrix.add_apply, Matrix.diagonal_mul,
        Matrix.mul_diagonal] at hs
      rw [Matrix.smul_apply, smul_eq_mul]
      by_cases hz : modes a hV i k = 0
      · linear_combination hs + ((levels a hV k : ℂ) - a i - δ) * hz
      · have hc : (levels a hV k : ℂ) = a i + δ := by exact_mod_cast hδ i k hz
        linear_combination hs + modes a hV i k * hc
    refine ⟨δ, ?_⟩
    calc V = V * modes a hV * (modes a hV)ᴴ := by
          rw [Matrix.mul_assoc, modes_unitary, Matrix.mul_one]
      _ = _ := by rw [hVU, Matrix.smul_mul, modes_unitary]
  · rintro ⟨c, hc⟩
    -- for a constant shift the upper and lower bounds coincide
    have h1 : ∀ i, (V i i).re = c := by intro i; rw [hc]; simp
    have hW : ∀ W : Matrix n n ℂ, Wᴴ * W = 1 → Wᴴ * V * W = (c : ℂ) • 1 := by
      intro W hW
      rw [hc, Matrix.mul_smul, Matrix.mul_one, Matrix.smul_mul, hW]
    have h2 : ∀ k, (((modes a hV)ᴴ * V * modes a hV) k k).re = c := by
      intro k
      rw [hW _ (mul_eq_one_comm.1 (modes_unitary a hV))]
      simp
    have up := bogoliubov a hV hβ
    have lo := bogoliubov_lower a hV hβ
    simp only [h1, h2, ← Finset.sum_mul, gibbs_sum, one_mul] at up lo ⊢
    exact le_antisymm up lo

/-- A nonzero Hermitian perturbation with vanishing diagonal strictly lowers the free
energy. -/
theorem offdiagonal_lowers [Nonempty n] {β : ℝ} (hβ : 0 < β)
    (hdiag : ∀ i, V i i = 0) (hne : V ≠ 0) :
    freeEnergy β (levels a hV) < freeEnergy β a := by
  have hs : ∑ i, gibbs β a i * (V i i).re = 0 := by simp [hdiag]
  have hle := bogoliubov a hV hβ
  rw [hs, add_zero] at hle
  refine lt_of_le_of_ne hle fun heq => hne ?_
  obtain ⟨c, hc⟩ := (bogoliubov_eq_iff a hV hβ).1 (by rw [hs, add_zero]; exact heq)
  obtain ⟨i⟩ := ‹Nonempty n›
  have h0 : (c : ℂ) = 0 := by
    have h := hdiag i
    rw [hc] at h
    simpa using h
  rw [hc, h0, zero_smul]

end

end QuantumBogoliubov
```

```lean
#print axioms QuantumBogoliubov.bogoliubov_eq_iff
#print axioms QuantumBogoliubov.offdiagonal_lowers
```

```
'QuantumBogoliubov.bogoliubov_eq_iff' depends on axioms: [propext, Classical.choice, Quot.sound]
'QuantumBogoliubov.offdiagonal_lowers' depends on axioms: [propext, Classical.choice, Quot.sound]
```

## How the proof follows the derivation

`gibbs_eq` and `gibbs_sum` supply the exponential form and the normalisation of the weights. `conj_diag` computes the diagonal of M diag(d) M† as a weighted sum with weights |M_ik|²; with d = 1 it yields the row sums in `row_sum`.

`gap_identity` is the central calculation, stated for any unitary M and any two lists of levels. Inside it, `hcol` obtains the column sums by applying `row_sum` to the adjoint, `key` is the relation p_i exp(x_ik) = q_k, `inner` carries out the sum over k, and `dbl` evaluates the double sum of w_ik q_k. `gap_term_nonneg` then uses `Real.add_one_le_exp`, which is exp x ≥ 1 + x.

`eigen_equation` collects Mathlib's eigenvector equations into one matrix equation, and `mean_level` reads off its diagonal consequence. In `bogoliubov`, this result is substituted into the gap, the terms are summed as nonnegative numbers, and the positive factor β is removed. `bogoliubov_lower` does the same with the adjoint matrix and the two lists exchanged; its `hmean` is the averaged-level formula for H0.

In `bogoliubov_eq_iff`, `Finset.sum_eq_zero_iff_of_nonneg` is used twice, once for each sum, to make every term vanish. The strict inequality `Real.add_one_lt_exp` then forces x_ik = 0 wherever U_ik ≠ 0. The split on whether the entry is zero proves `hVU`, and multiplication by U† isolates V. The converse joins the two bounds with `le_antisymm`. Finally, `offdiagonal_lowers` combines the upper bound with the equality criterion and uses one diagonal entry to show that c = 0.
